import Mathlib

/-!
# Solubility of nickel in liquid tin–bismuth saturated with Ni₃Sn₄

Liquid Sn–Bi with dilute nickel is saturated with pure, stoichiometric Ni₃Sn₄ at fixed temperature and pressure, so 3 ln(Ni activity) + 4 ln(Sn activity) is constant. Activities refer to the pure liquids. The liquid is a regular solution: Gᴱ/RT = a·x_Ni·x_Sn + b·x_Ni·x_Bi + w·x_Sn·x_Bi, with Gᴱ the molar excess Gibbs energy and a, b, w dimensionless interaction parameters.

For one mole of liquid, x is the amount and mole fraction of bismuth; nN and nS are the amounts of nickel and tin. The derivatives of the total excess Gibbs energy over RT with respect to nN and nS are ln γ_Ni and ln γ_Sn (γ: activity coefficient), taken at infinite dilution: nN = 0, nS = 1 − 0 − x. Wagner's Ni–Bi interaction coefficient is ε = b − a − w. xz is the nickel solubility (mole fraction) without bismuth, lnratio is ln(x_Ni/xz), and log is the natural logarithm.
-/

open Real

namespace SolubilityOfNickelInLiquidTin

/-- For bismuth fraction x > 0, the derivative of the total excess Gibbs energy over RT with respect to the amount of nickel, taken at zero nickel, is ln γ_Ni = a + (b − a − w)x + wx². -/
theorem log_activity_coefficient_nickel_at_infinite_dilution (a b w x : ℝ) (hx : 0 < x) (hne : 0 + (1 - 0 - x) + x ≠ 0) :
    deriv (fun nN ↦ (a * nN * (1 - 0 - x) + b * nN * x + w * (1 - 0 - x) * x) / (nN + (1 - 0 - x) + x)) 0 = a + (b - a - w) * x + w * x ^ 2 := by
  have hder : HasDerivAt (fun nN ↦ (a * nN * (1 - 0 - x) + b * nN * x + w * (1 - 0 - x) * x) / (nN + (1 - 0 - x) + x)) _ 0 :=
    (((((hasDerivAt_id' _).const_mul a).mul_const (1 - 0 - x)).fun_add (((hasDerivAt_id' _).const_mul b).mul_const x)).add_const (w * (1 - 0 - x) * x)).fun_div (((hasDerivAt_id' _).add_const (1 - 0 - x)).add_const x) (by positivity)
  rw [hder.deriv]
  ring

/-- For a nickel-free liquid with bismuth fraction x > 0, the derivative of the total excess Gibbs energy over RT with respect to the amount of tin is ln γ_Sn = wx². -/
theorem log_activity_coefficient_tin_without_nickel (a b w x : ℝ) (hx : 0 < x) (hne : 0 + (1 - 0 - x) + x ≠ 0) :
    deriv (fun nS ↦ (a * 0 * nS + b * 0 * x + w * nS * x) / (0 + nS + x)) (1 - 0 - x) = w * x ^ 2 := by
  have hder : HasDerivAt (fun nS ↦ (a * 0 * nS + b * 0 * x + w * nS * x) / (0 + nS + x)) _ (1 - 0 - x) :=
    ((((hasDerivAt_id' _).const_mul (a * 0)).add_const (b * 0 * x)).fun_add (((hasDerivAt_id' _).const_mul w).mul_const x)).fun_div (((hasDerivAt_id' _).const_add 0).add_const x) (by positivity)
  rw [hder.deriv]
  ring

/-- If ln(x_Ni/xz) = −εx − (4/3) ln(1 − x) − (7/3)wx² with ε = b − a − w and x > 0, then 3 ln(Ni activity) + 4 ln(Sn activity) equals its bismuth-free value 3(ln xz + a). Here the tin fraction is taken as 1 − x and both activity coefficients are taken at infinite dilution of nickel. -/
theorem solubility_formula_satisfies_saturation_condition (xz a b w x lnratio : ℝ) (hxz : 0 < xz) (hx : 0 < x) (hne : 0 + (1 - 0 - x) + x ≠ 0)
    (elnratio : lnratio = (-(b - a - w)) * x - 4 * log (1 - x) / 3 - 7 * w * x ^ 2 / 3) :
    3 * (log xz + lnratio + deriv (fun nN ↦ (a * nN * (1 - 0 - x) + b * nN * x + w * (1 - 0 - x) * x) / (nN + (1 - 0 - x) + x)) 0) + 4 * (log (1 - x) + deriv (fun nS ↦ (a * 0 * nS + b * 0 * x + w * nS * x) / (0 + nS + x)) (1 - 0 - x)) = 3 * (log xz + a) := by
  subst elnratio
  have hder1 : HasDerivAt (fun nN ↦ (a * nN * (1 - 0 - x) + b * nN * x + w * (1 - 0 - x) * x) / (nN + (1 - 0 - x) + x)) _ 0 :=
    (((((hasDerivAt_id' _).const_mul a).mul_const (1 - 0 - x)).fun_add (((hasDerivAt_id' _).const_mul b).mul_const x)).add_const (w * (1 - 0 - x) * x)).fun_div (((hasDerivAt_id' _).add_const (1 - 0 - x)).add_const x) (by positivity)
  have hder2 : HasDerivAt (fun nS ↦ (a * 0 * nS + b * 0 * x + w * nS * x) / (0 + nS + x)) _ (1 - 0 - x) :=
    ((((hasDerivAt_id' _).const_mul (a * 0)).add_const (b * 0 * x)).fun_add (((hasDerivAt_id' _).const_mul w).mul_const x)).fun_div (((hasDerivAt_id' _).const_add 0).add_const x) (by positivity)
  rw [hder1.deriv, hder2.deriv]
  ring

end SolubilityOfNickelInLiquidTin
